import Mathlib

/-!
# Generation–recombination noise of a single trap level

A semiconductor box of volume V exchanges electrons one at a time between its conduction band and Ms identical single-level traps. The total number of electrons, free and trapped, is fixed at Ks. At the steady point there are y free electrons, q filled traps and em empty traps. All rates are in units of c_n/V, where c_n is the capture coefficient. Capture has the rate (free electrons) × (empty traps), and emission has the rate N1s × (filled traps). Equality of the two at the steady point gives N1s = y·em/q. x is a positive deviation of the free-electron number from y, and drift is emission rate minus capture rate at y + x free electrons. lam = y + N1s + em is the relaxation rate of small deviations. For a large box, lam/(y·em) is the reciprocal variance of the free-electron number to leading order.
-/

open Real

namespace GenerationRecombinationNoiseOfASingle

/-- With x free electrons more than at the steady point, emission rate minus capture rate equals −lam·x − x², in units of c_n/V. -/
theorem drift_eq_linear_relaxation_sub_square (x y q em Ks Ms N1s drift lam : ℝ) (hx : 0 < x) (hy : 0 < y) (hq : 0 < q) (hem : 0 < em)
    (eKs : Ks = y + q) (eMs : Ms = q + em) (eN1s : N1s = y * em / q)
    (edrift : drift = N1s * (Ks - (y + x)) - (y + x) * (Ms - Ks + y + x))
    (elam : lam = y + N1s + em) :
    drift = (-lam) * x - x ^ 2 := by
  subst elam edrift eN1s eMs eKs
  field_simp
  ring

/-- The relaxation rate divided by the steady capture rate y·em equals the reciprocal of the steady number of free electrons plus the number of traps divided by the product of filled and empty traps. -/
theorem relaxation_rate_div_steady_capture_rate (y q em Ms N1s lam : ℝ) (hy : 0 < y) (hq : 0 < q) (hem : 0 < em) (eMs : Ms = q + em)
    (eN1s : N1s = y * em / q) (elam : lam = y + N1s + em) :
    lam / (y * em) = 1 / y + Ms / (q * em) := by
  subst elam eN1s eMs
  field_simp
  ring

end GenerationRecombinationNoiseOfASingle
